import Mathlib

/-!
# Loss of floating-gate coupling through control-gate depletion

A positively biased n-type control gate faces a neutral floating gate across a planar, charge-free dielectric of area ar and capacitance cp; cz is the floating gate's capacitance to grounded electrodes. The geometric coupling ratio is a = cp/(cp+cz), the series capacitance Cs = 1/(1/cp+1/cz). The control gate has permittivity es and uniform donor density ns; qs is the elementary charge. Counted from flat band, v is the bias, U the control gate's surface potential and z = a·U the floating-gate potential. The depletion approximation gives v = U+U²/(2·vs), with vs = qs·es·ns·ar²/Cs², so U = vs·(√(1+2v/vs)−1).

With Boltzmann electrons and holes instead, x is the band bending (interior minus local potential) in units of the thermal voltage, and rr is the interior hole density divided by ns. The charge density divided by qs·ns is then 1−(1+rr)·exp(−x)+rr·exp(x).
-/

open Real

namespace LossOfFloatingGateCouplingThrough

/-- The series combination of cp and cz equals the geometric coupling ratio times the capacitance cz to the grounded electrodes. -/
theorem series_capacitance_eq_coupling_ratio_mul_ground_capacitance (cp cz : ℝ) (hcp : 0 < cp) (hcz : 0 < cz) :
    1 / (1 / cp + 1 / cz) = cp / (cp + cz) * cz := by
  field_simp
  ring

/-- The series combination of cp and cz equals one minus the geometric coupling ratio, times the capacitance cp between the two gates. -/
theorem series_capacitance_eq_one_sub_coupling_ratio_mul_intergate_capacitance (cp cz : ℝ) (hcp : 0 < cp) (hcz : 0 < cz) :
    1 / (1 / cp + 1 / cz) = (1 - cp / (cp + cz)) * cp := by
  field_simp
  ring

/-- At positive bias, the derivative of the surface potential U = vs·(√(1+2v/vs)−1) with respect to the bias v is 1/√(1+2v/vs). -/
theorem deriv_surface_potential_wrt_bias (v vs : ℝ) (hv : 0 < v) (hvs : 0 < vs) :
    deriv (fun v ↦ vs * (√(1 + 2 * v / vs) - 1)) v = 1 / √(1 + 2 * v / vs) := by
  have hder : HasDerivAt (fun v ↦ vs * (√(1 + 2 * v / vs) - 1)) _ v :=
    ((((((hasDerivAt_id' _).const_mul 2).div_const vs).const_add 1).sqrt (by positivity)).sub_const 1).const_mul vs
  rw [hder.deriv]
  field_simp

/-- For a floating-gate potential z > 0, the bias U + U²/(2·vs) at U = z/a equals z/a + (cz·z)²/(2·qs·es·ns·ar²). The second term, the drop across the depletion layer, does not contain cp. -/
theorem bias_for_prescribed_floating_gate_potential (qs ns es ar cp cz z : ℝ) (hqs : 0 < qs) (hns : 0 < ns) (hes : 0 < es) (har : 0 < ar)
    (hcp : 0 < cp) (hcz : 0 < cz) (hz : 0 < z) :
    z * (cp + cz) / cp + (z * (cp + cz) / cp) ^ 2 / (2 * (qs * es * ns * ar ^ 2 * (1 / cp + 1 / cz) ^ 2)) = z * (cp + cz) / cp + (cz * z) ^ 2 / (2 * qs * es * ns * ar ^ 2) := by
  field_simp
  ring

/-- For positive band bending x, the reduced charge density of donors, electrons and holes, 1 − (1+rr)·exp(−x) + rr·exp(x), equals 1 − exp(−x) + 2·rr·sinh(x). -/
theorem boltzmann_charge_density_sinh_form (x rr : ℝ) (hx : 0 < x) (hrr : 0 < rr) :
    1 - (1 + rr) * exp (-x) + rr * exp x = 1 - exp (-x) + 2 * rr * sinh x := by
  simp only [Real.sinh_eq, Real.cosh_eq, Real.tanh_eq_sinh_div_cosh]
  field_simp
  ring

/-- For positive band bending x, the derivative of x − 1 + exp(−x) + 2·rr·(cosh(x) − 1) with respect to x is the reduced charge density 1 − (1+rr)·exp(−x) + rr·exp(x). -/
theorem boltzmann_charge_density_antiderivative (x rr : ℝ) (hx : 0 < x) (hrr : 0 < rr) :
    deriv (fun x ↦ x - 1 + exp (-x) + 2 * rr * (cosh x - 1)) x = 1 - (1 + rr) * exp (-x) + rr * exp x := by
  have hder : HasDerivAt (fun x ↦ x - 1 + exp (-x) + 2 * rr * (cosh x - 1)) _ x :=
    (((hasDerivAt_id' _).sub_const 1).fun_add (hasDerivAt_id' _).fun_neg.exp).fun_add (((hasDerivAt_id' _).cosh.sub_const 1).const_mul (2 * rr))
  rw [hder.deriv]
  simp only [Real.sinh_eq, Real.cosh_eq, Real.tanh_eq_sinh_div_cosh]
  field_simp
  ring

end LossOfFloatingGateCouplingThrough
